import Mathlib

/-!
# Softening of a cubic shear constant by repopulation of ⟨100⟩ valleys

A cubic semiconductor has equivalent conduction valleys on the three cubic axes. Strain shifts the valleys rigidly, and the electrons redistribute among them in equilibrium, at fixed temperature and fixed total density n. The normal strains along the cubic axes are exx, eyy and ezz, and em is their mean. A valley on the x axis shifts in energy by Ξ_d (exx + eyy + ezz) + Xs exx, and likewise for y and z; the Ξ_d term is common to all valleys, and Xs, taken as positive, is the deformation potential Ξ_u. Ds is the derivative ∂n/∂μ with respect to the chemical potential μ at constant temperature, summed over valleys and spin. The repopulation contributions to the elastic constants C11 and C12 are g11 = −2 Xs² Ds/9 and g12 = Xs² Ds/9.
-/

open Real

namespace SofteningOfACubicShearConstant

/-- The second-order repopulation term of the free energy density, written with the deviations of the normal strains from their mean, equals the cubic elastic energy of the normal strains with g11 and g12 as the elastic constants. -/
theorem repopulation_energy_eq_cubic_elastic_form (exx eyy ezz Ds Xs em g11 g12 : ℝ) (hDs : 0 < Ds) (hXs : 0 < Xs)
    (eem : em = (exx + eyy + ezz) / 3) (eg11 : g11 = (-2) * Xs ^ 2 * Ds / 9)
    (eg12 : g12 = Xs ^ 2 * Ds / 9) :
    (-(1 / 2)) * (Ds / 3) * Xs ^ 2 * ((exx - em) ^ 2 + (eyy - em) ^ 2 + (ezz - em) ^ 2) = g11 * (exx ^ 2 + eyy ^ 2 + ezz ^ 2) / 2 + g12 * (exx * eyy + eyy * ezz + ezz * exx) := by
  subst eg12 eg11 eem
  ring

/-- The repopulation contribution to the shear constant (C11 − C12)/2, which is half the difference of g11 and g12, equals −Xs² Ds/6. -/
theorem shear_constant_change_from_g11_g12 (Ds Xs g11 g12 : ℝ) (hDs : 0 < Ds) (hXs : 0 < Xs) (eg11 : g11 = (-2) * Xs ^ 2 * Ds / 9)
    (eg12 : g12 = Xs ^ 2 * Ds / 9) :
    (g11 - g12) / 2 = (-Xs ^ 2) * Ds / 6 := by
  subst eg12 eg11
  ring

end SofteningOfACubicShearConstant
